import Mathlib

/-!
# Gap-offset error in the linear transfer-length method

The transfer-length method extracts contact resistivity ρc by fitting a line to contact-pair resistances against nominal gaps; here all true gaps equal nominal plus δ. The strip has width Ws and uniform sheet resistance Rs. Each equipotential contact has length Ls and transfer length ls, with ρc = Rs·ls². Current Js enters at the inner edge; at distance xs from it, Ix is the sheet current and Vx the sheet potential relative to the contact. For long contacts, a pair has resistance (Rs/Ws)(nominal gap + δ + 2·ls), and the extracted ρc has relative error δ/ls + (δ/(2·ls))². For tolerated relative error es and δ>0, the least resolvable ρc is Rs·(δ/es)²·fps. In the shift theorem, ds is δ and qs a length; in the tolerance theorem, qs is δ; in the finite-length theorem, ds is δ/(2·ls) and qs is coth(Ls/ls)−1.
-/

open Real

namespace GapOffsetErrorInTheLinear

/-- The hyperbolic-cosine potential and the hyperbolic-sine current under the contact satisfy Ohm's law for the sheet: the derivative of the potential with respect to xs is −Rs·Ix/Ws. -/
theorem contact_profiles_satisfy_ohms_law (xs Ls ls Rs Ws Js Ix : ℝ) (hxs : 0 < xs) (hLs : 0 < Ls) (hls : 0 < ls) (hRs : 0 < Rs)
    (hWs : 0 < Ws) (hJs : 0 < Js) (eIx : Ix = Js * sinh ((Ls - xs) / ls) / sinh (Ls / ls)) :
    deriv (fun xs ↦ Rs * ls * Js / Ws * cosh ((Ls - xs) / ls) / sinh (Ls / ls)) xs = (-Rs) * Ix / Ws := by
  subst eIx
  have hder : HasDerivAt (fun xs ↦ Rs * ls * Js / Ws * cosh ((Ls - xs) / ls) / sinh (Ls / ls)) _ xs :=
    ((((hasDerivAt_id' _).const_sub Ls).div_const ls).cosh.const_mul (Rs * ls * Js / Ws)).div_const (sinh (Ls / ls))
  rw [hder.deriv]
  field_simp

/-- The same profiles satisfy charge conservation: the derivative of the sheet current with respect to xs is −Ws·Vx/ρc, with ρc = Rs·ls². -/
theorem contact_profiles_satisfy_charge_conservation (xs Ls ls Rs Ws Js Vx : ℝ) (hxs : 0 < xs) (hLs : 0 < Ls) (hls : 0 < ls) (hRs : 0 < Rs)
    (hWs : 0 < Ws) (hJs : 0 < Js)
    (eVx : Vx = Rs * ls * Js / Ws * cosh ((Ls - xs) / ls) / sinh (Ls / ls)) :
    deriv (fun xs ↦ Js * sinh ((Ls - xs) / ls) / sinh (Ls / ls)) xs = (-Ws) * Vx / (Rs * ls ^ 2) := by
  subst eVx
  have hder : HasDerivAt (fun xs ↦ Js * sinh ((Ls - xs) / ls) / sinh (Ls / ls)) _ xs :=
    ((((hasDerivAt_id' _).const_sub Ls).div_const ls).sinh.const_mul Js).div_const (sinh (Ls / ls))
  rw [hder.deriv]
  field_simp

/-- At the inner edge of the contact, xs = 0, the current profile equals the driven current Js. -/
theorem current_at_inner_edge_is_total_current (Ls ls Js : ℝ) (hLs : 0 < Ls) (hls : 0 < ls) (hJs : 0 < Js) :
    Js * sinh ((Ls - 0) / ls) / sinh (Ls / ls) = Js := by
  field_simp
  ring

/-- The contact resistance, the potential profile at the inner edge divided by the driven current, equals (Rs·ls/Ws)·coth(Ls/ls). -/
theorem contact_resistance_coth_formula (Ls ls Rs Ws Js : ℝ) (hLs : 0 < Ls) (hls : 0 < ls) (hRs : 0 < Rs) (hWs : 0 < Ws)
    (hJs : 0 < Js) :
    Rs * ls * Js / Ws * cosh ((Ls - 0) / ls) / sinh (Ls / ls) / Js = Rs * ls / (Ws * tanh (Ls / ls)) := by
  simp only [Real.sinh_eq, Real.cosh_eq, Real.tanh_eq_sinh_div_cosh]
  field_simp
  ring

/-- Lowering the gap offset ds by a positive length qs while raising the transfer length by qs/2 leaves the term ds + 2·ls of the long-contact pair resistance unchanged. -/
theorem pair_resistance_term_invariant_under_shift (ls qs ds : ℝ) (hls : 0 < ls) (hqs : 0 < qs) :
    ds - qs + 2 * (ls + qs / 2) = ds + 2 * ls := by
  ring

/-- For a positive gap offset qs and the transfer length qs·(1 + √(1 + es))/(2·es), the long-contact relative error of the extracted resistivity equals the tolerance es. -/
theorem error_equals_tolerance_at_limiting_transfer_length (qs es : ℝ) (hqs : 0 < qs) (hes : 0 < es) :
    qs / (qs * (1 + √(1 + es)) / (2 * es)) + (qs / (2 * (qs * (1 + √(1 + es)) / (2 * es)))) ^ 2 = es := by
  grind

/-- The factor fps = ((1 + √(1 + es))/2)² in the least resolvable resistivity for widened gaps equals (2 + es + 2√(1 + es))/4. -/
theorem widened_gap_factor_expanded (es fps : ℝ) (hes : 0 < es) (efps : fps = ((1 + √(1 + es)) / 2) ^ 2) :
    fps = (2 + es + 2 * √(1 + es)) / 4 := by
  subst efps
  grind

/-- The difference between 1 + es/2 and the widened-gap factor fps is the square (√(1 + es) − 1)²/4. -/
theorem widened_gap_factor_distance_from_linear_bound (es fps : ℝ) (hes : 0 < es) (efps : fps = ((1 + √(1 + es)) / 2) ^ 2) :
    1 + es / 2 - fps = (√(1 + es) - 1) ^ 2 / 4 := by
  subst efps
  grind

/-- With ds the dimensionless offset and qs the excess of coth(Ls/ls) over 1, the change (1 + qs + ds)² − (1 + ds)² in the relative error due to finite contact length equals qs·(2 + 2·ds + qs). -/
theorem finite_length_change_in_relative_error (qs ds : ℝ) (hqs : 0 < qs) :
    (1 + qs + ds) ^ 2 - (1 + ds) ^ 2 = qs * (2 + 2 * ds + qs) := by
  ring

end GapOffsetErrorInTheLinear
